import Mathlib

/-!
# Survival of a decomposing precursor in laminar tube flow with radial diffusion

A dilute precursor decomposes with first-order rate constant k in steady, isothermal Poiseuille flow through a tube of radius R, length L and mean residence time τ. The inlet concentration is uniform, the wall is inert, and axial diffusion is omitted. With axial position z, radial position r and diffusivity D, define x = z/L, w = 1 − r²/R² (local speed divided by the speed on the axis), a = kτ/2, ε = Dτ/R² and b = 1/ε. The concentration c, relative to its inlet value, obeys

w ∂c/∂x = 2ε ∂/∂w[(1 − w) ∂c/∂w] − a c.

For large ε, the slowest mode c = exp(−λx) f(w) has f = 1 and λ = 2a at leading order. Inserting these into the convection and reaction terms and integrating from the wall gives 2ε(1 − w) df/dw = a w(1 − w) for the profile's first correction.
-/

open Real

namespace SurvivalOfADecomposingPrecursorIn

/-- For positive a, x and w, the concentration c₀ = exp(−ax/w) satisfies the balance without diffusion, w ∂c₀/∂x = −a c₀. -/
theorem streamline_decay_solves_diffusion_free_balance (a x w : ℝ) (ha : 0 < a) (hx : 0 < x) (hw : 0 < w) :
    w * deriv (fun x ↦ exp ((-a) * x / w)) x = (-a) * exp ((-a) * x / w) := by
  have hder : HasDerivAt (fun x ↦ exp ((-a) * x / w)) _ x :=
    (((hasDerivAt_id' _).const_mul (-a)).div_const w).exp
  rw [hder.deriv]
  field_simp

/-- For positive a, x and w, the function φ = exp(−a(1 − x)/w), the probability of reaching the outlet intact from position x while staying on the streamline w, satisfies w ∂φ/∂x = aφ. -/
theorem streamline_survival_probability_solves_adjoint_equation (a x w : ℝ) (ha : 0 < a) (hx : 0 < x) (hw : 0 < w) :
    w * deriv (fun x ↦ exp ((-a) * (1 - x) / w)) x = a * exp ((-a) * (1 - x) / w) := by
  have hder : HasDerivAt (fun x ↦ exp ((-a) * (1 - x) / w)) _ x :=
    ((((hasDerivAt_id' _).const_sub 1).const_mul (-a)).div_const w).exp
  rw [hder.deriv]
  field_simp

/-- For positive a, b and w, the radial profile f = 1 + a b w²/4 satisfies 2(1 − w)(df/dw)/b = a w(1 − w), the once-integrated equation for the first correction to the slowest mode at large ε = 1/b. -/
theorem quadratic_profile_solves_integrated_fast_diffusion_equation (a b w : ℝ) (ha : 0 < a) (hb : 0 < b) (hw : 0 < w) :
    2 * (1 - w) * deriv (fun w ↦ 1 + a * b * w ^ 2 / 4) w / b = a * w * (1 - w) := by
  have hder : HasDerivAt (fun w ↦ 1 + a * b * w ^ 2 / 4) _ w :=
    ((((hasDerivAt_id' _).fun_pow 2).const_mul (a * b)).div_const 4).const_add 1
  rw [hder.deriv]
  field_simp
  ring

end SurvivalOfADecomposingPrecursorIn
